import Mathlib

/-!
# Response of the Maxwell conductivity of a square via array to filler conductivity and area fraction

A plate of thermal conductivity xm is pierced by circular cylinders of conductivity xc and radius a, which form a square lattice of pitch p > 2a. Heat flows in the plane by steady Fourier conduction, with adiabatic faces and with temperature and normal heat flux continuous at the cylinder walls. The area fraction of the cylinders is ff = πa²/p², and Tx = (xm + xc)/(xm − xc) is the contrast parameter. Keeping only the dipole term of each cylinder gives the Maxwell form of the lateral conductivity, k_M = xm·(Tx − ff)/(Tx + ff). The theorems take this approximation as given and compute its derivatives, with Tx written out inside k_M and with nonzero denominators assumed. Where 0 stands in place of xc, the cylinders are insulating, like evacuated holes.
-/

open Real

namespace ResponseOfTheMaxwellConductivityOf

/-- At fixed xm and ff, the derivative of the Maxwell conductivity k_M with respect to the cylinder conductivity xc is ff·((Tx + 1)/(Tx + ff))². -/
theorem maxwell_conductivity_deriv_cylinder_conductivity (xm xc ff Tx : ℝ) (hxm : 0 < xm) (hxc : 0 < xc) (hff : 0 < ff) (hne : xm - xc ≠ 0)
    (hne1 : (xm + xc) / (xm - xc) + ff ≠ 0) (hne2 : Tx + ff ≠ 0)
    (eTx : Tx = (xm + xc) / (xm - xc)) :
    deriv (fun xc ↦ xm * ((xm + xc) / (xm - xc) - ff) / ((xm + xc) / (xm - xc) + ff)) xc = ff * ((Tx + 1) / (Tx + ff)) ^ 2 := by
  subst eTx
  have hder : HasDerivAt (fun xc ↦ xm * ((xm + xc) / (xm - xc) - ff) / ((xm + xc) / (xm - xc) + ff)) _ xc :=
    (((((hasDerivAt_id' _).const_add xm).fun_div ((hasDerivAt_id' _).const_sub xm) hne).sub_const ff).const_mul xm).fun_div ((((hasDerivAt_id' _).const_add xm).fun_div ((hasDerivAt_id' _).const_sub xm) hne).add_const ff) hne1
  rw [hder.deriv]
  field_simp
  ring

/-- For insulating holes (xc = 0), the logarithmic response of the Maxwell conductivity to the area fraction, (ff/k_M)·∂k_M/∂ff, is −2·ff/(1 − ff²). -/
theorem maxwell_log_response_to_area_fraction_insulating_holes (xm ff : ℝ) (hxm : 0 < xm) (hff : 0 < ff)
    (hne : xm * ((xm + 0) / (xm - 0) - ff) / ((xm + 0) / (xm - 0) + ff) ≠ 0)
    (hne1 : (xm + 0) / (xm - 0) + ff ≠ 0) (hne2 : xm - 0 ≠ 0) (hne3 : 1 - ff ^ 2 ≠ 0) :
    ff * deriv (fun ff ↦ xm * ((xm + 0) / (xm - 0) - ff) / ((xm + 0) / (xm - 0) + ff)) ff / (xm * ((xm + 0) / (xm - 0) - ff) / ((xm + 0) / (xm - 0) + ff)) = (-2) * ff / (1 - ff ^ 2) := by
  have hder : HasDerivAt (fun ff ↦ xm * ((xm + 0) / (xm - 0) - ff) / ((xm + 0) / (xm - 0) + ff)) _ ff :=
    (((hasDerivAt_id' _).const_sub ((xm + 0) / (xm - 0))).const_mul xm).fun_div ((hasDerivAt_id' _).const_add ((xm + 0) / (xm - 0))) hne1
  rw [hder.deriv]
  grind

/-- At xc = 0, the relative change of the Maxwell conductivity per unit cylinder conductivity, (1/k_M)·∂k_M/∂xc, is 4·ff/((1 − ff²)·xm). -/
theorem maxwell_relative_response_to_cylinder_conductivity_at_zero (xm ff : ℝ) (hxm : 0 < xm) (hff : 0 < ff)
    (hne : xm * ((xm + 0) / (xm - 0) - ff) / ((xm + 0) / (xm - 0) + ff) ≠ 0)
    (hne1 : (xm + 0) / (xm - 0) + ff ≠ 0) (hne2 : xm - 0 ≠ 0) (hne3 : (1 - ff ^ 2) * xm ≠ 0) :
    deriv (fun xc ↦ xm * ((xm + xc) / (xm - xc) - ff) / ((xm + xc) / (xm - xc) + ff)) 0 / (xm * ((xm + 0) / (xm - 0) - ff) / ((xm + 0) / (xm - 0) + ff)) = 4 * ff / ((1 - ff ^ 2) * xm) := by
  have hder : HasDerivAt (fun xc ↦ xm * ((xm + xc) / (xm - xc) - ff) / ((xm + xc) / (xm - xc) + ff)) _ 0 :=
    (((((hasDerivAt_id' _).const_add xm).fun_div ((hasDerivAt_id' _).const_sub xm) (by positivity)).sub_const ff).const_mul xm).fun_div ((((hasDerivAt_id' _).const_add xm).fun_div ((hasDerivAt_id' _).const_sub xm) (by positivity)).add_const ff) (by positivity)
  rw [hder.deriv]
  grind

end ResponseOfTheMaxwellConductivityOf
